import Mathlib

/-!
# Λ-doubling and rotational mixing of a ²Π state with a ²Σ⁺ state

A ²Π and a ²Σ⁺ state arise from one orbital of definite l, with lam = l(l+1) and gap D = E_Π − E_Σ. A is the spin–orbit constant and B the rotational constant.

In Hund's case (a), the Π(Ω=1/2) function couples to Σ through al/2 + be ∓ be·x (upper sign e, lower f), where al = A√lam, be = B√lam and x = J+1/2. Its second-order shift is this element squared, divided by D. The Λ-doubling constants are p = 2·al·be/D and q = 2·be²/D.

Without spin, the coupling −2BT shifts one Π level by u = D(r−1)/2 and the Σ level by −u. Here T = NₓLₓ + NᵧLᵧ (L orbital, N total spin-free angular momentum; components perpendicular to the bond), r = √(1 + 8B²·lam·n/D²) and n = N(N+1). All variables in the theorems are taken positive.
-/

open Real

namespace DoublingAndRotationalMixingOfA

/-- The second-order shift of the Π(Ω=1/2) function for e parity minus that for f parity equals −(p + 2q)(J + 1/2), with p = 2·al·be/D and q = 2·be²/D. -/
theorem pi_half_second_order_shift_e_minus_f (D al be x : ℝ) (hD : 0 < D) (hal : 0 < al) (hbe : 0 < be) (hx : 0 < x) :
    ((al / 2 + be - be * x) ^ 2 - (al / 2 + be + be * x) ^ 2) / D = (-(2 * al * be / D + 4 * be ^ 2 / D)) * x := by
  ring

/-- Half the derivative of the spin-free level shift u = D(r−1)/2 with respect to the coupling constant B, at fixed D, lam and n, equals 2B·lam·n/(D·r). -/
theorem half_derivative_of_spin_free_shift_in_rotational_coupling (B D lam n r : ℝ) (hB : 0 < B) (hD : 0 < D) (hlam : 0 < lam) (hn : 0 < n)
    (er : r = √(1 + 8 * B ^ 2 * lam * n / D ^ 2)) :
    deriv (fun B ↦ D * (√(1 + 8 * B ^ 2 * lam * n / D ^ 2) - 1) / 2) B / 2 = 2 * B * lam * n / (D * r) := by
  subst er
  have hder : HasDerivAt (fun B ↦ D * (√(1 + 8 * B ^ 2 * lam * n / D ^ 2) - 1) / 2) _ B :=
    ((((((((((hasDerivAt_id' _).fun_pow 2).const_mul 8).mul_const lam).mul_const n).div_const (D ^ 2)).const_add 1).sqrt (by positivity)).sub_const 1).const_mul D).div_const 2
  rw [hder.deriv]
  field_simp
  ring

end DoublingAndRotationalMixingOfA
